import Mathlib

/-!
# Saddle shift and barrier in a model Si(100) dimer flip: the effect of a wrong sign

A model Si(100) dimer flip has the energy V = Bs(x²/aa² − 1)² + gs·y²/2 + ep(bs·x + cs·y). Here x is the two atoms' height difference, y the displacement of their mean height, ep an applied field, and bs, cs effective charges; all parameters are positive. At zero field the wells lie at x = −aa (reactant) and x = +aa (product), the saddle at x = 0, and the barrier is Bs. The curvature along y is gs; the saddle's curvature along x is −kap, with kap = 4Bs/aa². To first order, the field raises the product above the reactant by Ds = 2·ep·bs·aa and shifts both wells by −ep·bs/(2·kap) and the saddle by +ep·bs/kap along x. The second-order barrier expressions are taken as premises: barM uses this saddle shift, barW the wrong-signed shift −ep·bs/kap.
-/

open Real

namespace SaddleShiftAndBarrierInA

/-- The second-order energy scale ep²·bs²/kap equals Ds²/(16·Bs), where Ds is the energy of the product above the reactant. -/
theorem relaxation_energy_scale_in_terms_of_asymmetry (Bs aa bs ep Ds kap : ℝ) (hBs : 0 < Bs) (haa : 0 < aa) (hbs : 0 < bs) (hep : 0 < ep)
    (eDs : Ds = 2 * ep * bs * aa) (ekap : kap = 4 * Bs / aa ^ 2) :
    ep ^ 2 * bs ^ 2 / kap = Ds ^ 2 / (16 * Bs) := by
  subst ekap eDs
  field_simp
  ring

/-- With the wrong-signed saddle shift, the barrier expression Bs + Ds/2 − ep²·bs²/(2·kap) + ep²·bs²/(4·kap) equals Bs + Ds/2 − Ds²/(64·Bs). -/
theorem barrier_with_wrong_saddle_shift (Bs aa bs ep Ds kap barW : ℝ) (hBs : 0 < Bs) (haa : 0 < aa) (hbs : 0 < bs) (hep : 0 < ep)
    (eDs : Ds = 2 * ep * bs * aa) (ekap : kap = 4 * Bs / aa ^ 2)
    (ebarW : barW = Bs + Ds / 2 - ep ^ 2 * bs ^ 2 / (2 * kap) + ep ^ 2 * bs ^ 2 / (4 * kap)) :
    barW = Bs + Ds / 2 - Ds ^ 2 / (64 * Bs) := by
  subst ebarW ekap eDs
  field_simp
  ring

/-- At any fixed buckling x > 0, the derivative ∂V/∂y vanishes at y = −ep·cs/gs. The equation is written with cs added to both sides. -/
theorem energy_stationary_along_y_at_shifted_height (x Bs aa gs bs cs ep : ℝ) (hx : 0 < x) (hBs : 0 < Bs) (haa : 0 < aa) (hgs : 0 < gs)
    (hbs : 0 < bs) (hcs : 0 < cs) (hep : 0 < ep) :
    deriv (fun y ↦ Bs * (x ^ 2 / aa ^ 2 - 1) ^ 2 + gs * y ^ 2 / 2 + ep * (bs * x + cs * y)) ((-ep) * cs / gs) + cs = cs := by
  have hder : HasDerivAt (fun y ↦ Bs * (x ^ 2 / aa ^ 2 - 1) ^ 2 + gs * y ^ 2 / 2 + ep * (bs * x + cs * y)) _ ((-ep) * cs / gs) :=
    (((((hasDerivAt_id' _).fun_pow 2).const_mul gs).div_const 2).const_add (Bs * (x ^ 2 / aa ^ 2 - 1) ^ 2)).fun_add ((((hasDerivAt_id' _).const_mul cs).const_add (bs * x)).const_mul ep)
  rw [hder.deriv]
  grind

/-- With the correct saddle shift, the barrier expression Bs + Ds/2 + ep²·bs²/(2·kap) + ep²·bs²/(4·kap) equals Bs + Ds/2 + 3·Ds²/(64·Bs). -/
theorem barrier_with_correct_saddle_shift (Bs aa bs ep Ds kap barM : ℝ) (hBs : 0 < Bs) (haa : 0 < aa) (hbs : 0 < bs) (hep : 0 < ep)
    (eDs : Ds = 2 * ep * bs * aa) (ekap : kap = 4 * Bs / aa ^ 2)
    (ebarM : barM = Bs + Ds / 2 + ep ^ 2 * bs ^ 2 / (2 * kap) + ep ^ 2 * bs ^ 2 / (4 * kap)) :
    barM = Bs + Ds / 2 + 3 * Ds ^ 2 / (64 * Bs) := by
  subst ebarM ekap eDs
  field_simp
  ring

/-- The distance along x from the shifted reactant at −aa − ep·bs/(2·kap) to the shifted saddle at +ep·bs/kap, divided by the well separation 2·aa, equals 1/2 + 3·Ds/(32·Bs). This fraction is the model's Leffler coefficient to first order in the field. -/
theorem fractional_position_of_shifted_saddle (Bs aa bs ep Ds kap : ℝ) (hBs : 0 < Bs) (haa : 0 < aa) (hbs : 0 < bs) (hep : 0 < ep)
    (eDs : Ds = 2 * ep * bs * aa) (ekap : kap = 4 * Bs / aa ^ 2) :
    (ep * bs / kap + aa + ep * bs / (2 * kap)) / (2 * aa) = 1 / 2 + 3 * Ds / (32 * Bs) := by
  subst ekap eDs
  field_simp
  ring

/-- The correct second-order barrier barM exceeds the barrier barW from the wrong-signed saddle shift by Ds²/(16·Bs). -/
theorem wrong_saddle_shift_underestimates_barrier (Bs aa bs ep Ds kap barM barW : ℝ) (hBs : 0 < Bs) (haa : 0 < aa) (hbs : 0 < bs)
    (hep : 0 < ep) (eDs : Ds = 2 * ep * bs * aa) (ekap : kap = 4 * Bs / aa ^ 2)
    (ebarM : barM = Bs + Ds / 2 + ep ^ 2 * bs ^ 2 / (2 * kap) + ep ^ 2 * bs ^ 2 / (4 * kap))
    (ebarW : barW = Bs + Ds / 2 - ep ^ 2 * bs ^ 2 / (2 * kap) + ep ^ 2 * bs ^ 2 / (4 * kap)) :
    barM - barW = Ds ^ 2 / (16 * Bs) := by
  subst ebarW ebarM ekap eDs
  field_simp
  ring

end SaddleShiftAndBarrierInA
